import Mathlib

/-!
# Temple's bound for two electrons in a double quantum dot: Coulomb slope and variance identities

Two electrons occupy two quantum dots whose centres are a distance z apart. Their Coulomb energy, proportional to 1/(z + u), is kept to first order in u, the sum of their outward displacements. The exchange energy is the lowest triplet energy minus the lowest singlet energy. In each spin sector, Temple's inequality bounds the excess of a trial state's mean energy E over the lowest level by σ²/(β − E), where σ² is the energy variance and β exceeds E but not the second level.

For three levels, ya (the lowest), yb and yc are the energies, pa, pb and 1 − pa − pb the trial state's weights, ym its mean energy, and be stands for β. For two levels, g is the gap and p the upper level's weight, so the mean energy lies p·g above the lower level.
-/

open Real

namespace TempleSBoundForTwoElectrons

/-- For a dot separation z > 0, the derivative of the inverse electron separation 1/(z + u) with respect to the total displacement u is −1/z² at u = 0. -/
theorem inverse_separation_slope_at_zero_displacement (z : ℝ) (hz : 0 < z) (hne : z + 0 ≠ 0) :
    deriv (fun u ↦ 1 / (z + u)) 0 = (-1) / z ^ 2 := by
  have hder : HasDerivAt (fun u ↦ 1 / (z + u)) _ 0 :=
    (hasDerivAt_const _ 1).fun_div ((hasDerivAt_id' _).const_add z) (by positivity)
  rw [hder.deriv]
  ring

/-- For a state spread over three levels with mean energy ym, the weighted sum of (y − ya)(y − be) over the level energies y equals the energy variance minus (ym − ya)(be − ym). -/
theorem three_level_temple_variance_identity (ya yb yc be pa pb ym : ℝ) (hya : 0 < ya) (hyb : 0 < yb) (hyc : 0 < yc) (hbe : 0 < be)
    (hpa : 0 < pa) (hpb : 0 < pb) (eym : ym = pa * ya + pb * yb + (1 - pa - pb) * yc) :
    pb * (yb - ya) * (yb - be) + (1 - pa - pb) * (yc - ya) * (yc - be) = pa * (ya - ym) ^ 2 + pb * (yb - ym) ^ 2 + (1 - pa - pb) * (yc - ym) ^ 2 - (ym - ya) * (be - ym) := by
  subst eym
  ring

/-- For a state spread over two levels, the energy variance divided by the nonzero difference g − p·g between the upper level and the mean energy equals p·g, the excess of the mean energy over the lower level. -/
theorem two_level_temple_bound_equals_excess (g p : ℝ) (hg : 0 < g) (hp : 0 < p) (hne : g - p * g ≠ 0) :
    (p * (g - p * g) ^ 2 + (1 - p) * (p * g) ^ 2) / (g - p * g) = p * g := by
  grind

end TempleSBoundForTwoElectrons
